import Mathlib

/-!
# First-order bond lengths in a random triangular spring network

In a periodic triangular spring network at zero stress, each bond is independently of type B with probability x, otherwise of type A. Extensions are linear in the displacements. The natural lengths differ by Δ = L_B − L_A, and the spring constants are k_A and k_B, with mean k̄ = (1 − x)k_A + xk_B and relative difference η = (k_B − k_A)/k̄. The symbol af is the diagonal element, equal for all bonds, of the orthogonal projector onto the sets of bond lengths compatible with the lattice, measured from the mean natural length. The coefficients of ηΔ in the mean lengths of A and B bonds, to first order in η, are cA and cB. For a single B bond in an A network, g = k_B/k_A − 1, and af(1 + g)/(1 + af·g) is its length minus L_A, divided by Δ.
-/

open Real

namespace FirstOrderBondLengthsInA

/-- A variable that equals 1 − x with probability x and −x with probability 1 − x has the third moment x(1 − x)(1 − 2x). -/
theorem third_moment_of_bond_type_variable (x : ℝ) (hx : 0 < x) :
    x * (1 - x) ^ 3 + (1 - x) * (-x) ^ 3 = x * (1 - x) * (1 - 2 * x) := by
  ring

/-- Averaged over both bond types with weights 1 − x and x, the given first-order coefficients cA and cB yield (1 − af)x(1 − x), the coefficient of ηΔ in the overall mean bond length. -/
theorem mean_length_first_order_coefficient (x af cA cB : ℝ) (hx : 0 < x) (haf : 0 < af)
    (ecA : cA = (1 - af) * (af * x ^ 2 + (1 - af) * x * (1 - x)))
    (ecB : cB = (1 - af) * (af * (1 - x) ^ 2 + (1 - af) * x * (1 - x))) :
    (1 - x) * cA + x * cB = (1 - af) * x * (1 - x) := by
  subst ecB ecA
  ring

/-- For the given cA and cB, the coefficient of ηΔ in the difference between the mean lengths of B and A bonds is af(1 − af)(1 − 2x). -/
theorem length_splitting_first_order_coefficient (x af cA cB : ℝ) (hx : 0 < x) (haf : 0 < af)
    (ecA : cA = (1 - af) * (af * x ^ 2 + (1 - af) * x * (1 - x)))
    (ecB : cB = (1 - af) * (af * (1 - x) ^ 2 + (1 - af) * x * (1 - x))) :
    cB - cA = af * (1 - af) * (1 - 2 * x) := by
  subst ecB ecA
  ring

/-- For a single B bond in an A network, the derivative of the scaled extension af(1 + g)/(1 + af·g) with respect to g, taken at equal spring constants (g = 0), is af(1 − af). -/
theorem deriv_single_bond_extension_at_equal_springs (af : ℝ) (haf : 0 < af) (hne : 1 + af * 0 ≠ 0) :
    deriv (fun g ↦ af * (1 + g) / (1 + af * g)) 0 = af * (1 - af) := by
  have hder : HasDerivAt (fun g ↦ af * (1 + g) / (1 + af * g)) _ 0 :=
    (((hasDerivAt_id' _).const_add 1).const_mul af).fun_div (((hasDerivAt_id' _).const_mul af).const_add 1) (by positivity)
  rw [hder.deriv]
  ring

end FirstOrderBondLengthsInA
